import Mathlib

/-!
# Space-charge-limited current with shallow traps: steps towards the Mott–Gurney law and its ohmic crossover

Electrons with mobility mus drift steadily, without diffusion, through an insulating film of thickness Ls and permittivity es under voltage Us. The field vanishes at the cathode; x is the distance from it, Js the current density, and Fmg, Fp are field magnitudes in the space-charge-limited regime (equilibrium electrons neglected). Fixed donors balance the equilibrium free and trapped electrons. At free density n, single-level traps of density Nts hold Nts·n/(n+nb) electrons per volume, nb being the emission-to-capture coefficient ratio. Both th and ths denote the free fraction of electrons for shallow traps (n≪nb). The equilibrium free density is nz; u=nz/n, and a is u at the anode. With elementary charge q and V₀=q·nz·Ls²/(es·th), the reduced voltage is vf=Us/V₀ and the reduced current jf=Js·Ls/(q·nz·mus·V₀); wf and gf are the integrals of s/(1−s) and s²/(1−s) from 0 to a.
-/

open Real

namespace SpaceChargeLimitedCurrentWithShallow

/-- For x > 0, the field Fmg = √(2·Js·x/(es·mus·th)) satisfies es·th·dFmg/dx = Js/(mus·Fmg), which is Gauss's law combined with the drift current when the equilibrium electrons are neglected. -/
theorem square_root_field_solves_space_charge_equation (x Js es mus th Fmg : ℝ) (hx : 0 < x) (hJs : 0 < Js) (hes : 0 < es) (hmus : 0 < mus)
    (hth : 0 < th) (eFmg : Fmg = √(2 * Js * x / (es * mus * th))) :
    es * th * deriv (fun x ↦ √(2 * Js * x / (es * mus * th))) x = Js / (mus * Fmg) := by
  subst eFmg
  have hder : HasDerivAt (fun x ↦ √(2 * Js * x / (es * mus * th))) _ x :=
    (((hasDerivAt_id' _).const_mul (2 * Js)).div_const (es * mus * th)).sqrt (by positivity)
  rw [hder.deriv]
  field_simp

/-- For x > 0, the derivative of the potential Us·(x/Ls)^(3/2) with respect to x is the field magnitude Fp = (3·Us/(2·Ls))·√(x/Ls). -/
theorem three_halves_power_potential_gives_field_profile (x Ls Us Fp : ℝ) (hx : 0 < x) (hLs : 0 < Ls) (hUs : 0 < Us)
    (eFp : Fp = 3 * Us / (2 * Ls) * √(x / Ls)) :
    deriv (fun x ↦ Us * (√(x / Ls)) ^ 3) x = Fp := by
  subst eFp
  have hder : HasDerivAt (fun x ↦ Us * (√(x / Ls)) ^ 3) _ x :=
    ((((hasDerivAt_id' _).div_const Ls).sqrt (by positivity)).fun_pow 3).const_mul Us
  rw [hder.deriv]
  field_simp
  ring

/-- The mobile fraction th of the injected charge per area 3·es·Us/(2·Ls), divided by the free-electron transit time 4·Ls²/(3·mus·Us), equals the Mott–Gurney current density with shallow traps, (9/8)·es·mus·th·Us²/Ls³. -/
theorem mobile_charge_over_transit_time_eq_mott_gurney_current (Ls Us es mus th : ℝ) (hLs : 0 < Ls) (hUs : 0 < Us) (hes : 0 < es) (hmus : 0 < mus)
    (hth : 0 < th) :
    th * (3 * es * Us / (2 * Ls)) / (4 * Ls ^ 2 / (3 * mus * Us)) = 9 * es * mus * th * Us ^ 2 / (8 * Ls ^ 3) := by
  field_simp
  ring

/-- The function −a − ln(1 − a), which is the reciprocal of the reduced current in the parametric solution, has derivative a/(1 − a) with respect to a for 0 < a < 1. -/
theorem derivative_of_inverse_reduced_current (a : ℝ) (ha : 0 < a) (hne : 1 - a ≠ 0) :
    deriv (fun a ↦ (-a) - log (1 - a)) a = a / (1 - a) := by
  have hder : HasDerivAt (fun a ↦ (-a) - log (1 - a)) _ a :=
    (hasDerivAt_id' _).fun_neg.fun_sub (((hasDerivAt_id' _).const_sub 1).log hne)
  rw [hder.deriv]
  field_simp
  ring

/-- With wf = −a − ln(1 − a) nonzero and gf = wf − a²/2, the parametric current–voltage characteristic jf = 1/wf, vf = gf/wf² satisfies vf = jf − a²·jf²/2. -/
theorem reduced_voltage_in_terms_of_current_and_anode_ratio (a wf jf gf vf : ℝ) (ha : 0 < a) (hne : wf ≠ 0) (hne1 : wf ^ 2 ≠ 0)
    (ewf : wf = (-a) - log (1 - a)) (ejf : jf = 1 / wf) (egf : gf = wf - a ^ 2 / 2)
    (evf : vf = gf / wf ^ 2) :
    vf = jf - a ^ 2 * jf ^ 2 / 2 := by
  subst evf egf ejf ewf
  field_simp

/-- With the full trap occupation and free density n = nz/u, the density of free and trapped electrons in excess of equilibrium equals the shallow-trap value (n − nz)/ths times the factor ths + (1 − ths)·u/((u + r)(1 + r)). Here ths = nb/(nb + Nts) and r = nz/nb. -/
theorem excess_electron_density_with_trap_filling (nz Nts nb u ths : ℝ) (hnz : 0 < nz) (hNts : 0 < Nts) (hnb : 0 < nb) (hu : 0 < u)
    (eths : ths = nb / (nb + Nts)) :
    nz / u + Nts * (nz / u) / (nz / u + nb) - nz - Nts * nz / (nz + nb) = (nz / u - nz) / ths * (ths + (1 - ths) * u / ((u + nz / nb) * (1 + nz / nb))) := by
  subst eths
  field_simp
  ring

end SpaceChargeLimitedCurrentWithShallow
